import Mathlib

/-!
# The (+/−) transition level of interstitial hydrogen in MgO and its factor of one half

Interstitial hydrogen in MgO is treated as an isolated defect, without vibrational free energies. In charge state q its formation energy is E(q) − Eho − mu + q·(Ev + y), a line of slope q in the Fermi level y, counted from the valence-band edge Ev. E(q) and Eho are the total energies of the defective and perfect crystal; mu is the hydrogen chemical potential. A transition level is the Fermi level where two such lines cross.

The state of charge qa and the state with m more electrons, of charge qa − m, have total energies Etp and Etm, and formation energies A and B at y = 0. In theorems without qa, A and B belong to H⁺ and H⁻, Z0 is the formation energy of H⁰, and s is an upward shift of the zero of the Fermi level.
-/

open Real

namespace TheTransitionLevelOfInterstitialHydrogen

/-- If the undivided difference of the H⁻ and H⁺ formation energies at a zero shifted by s is taken as the level, converting back to the valence-band scale gives B − A − s. -/
theorem undivided_difference_depends_on_energy_zero (A B s : ℝ) :
    B - s - (A + s) + s = B - A - s := by
  ring

/-- The cost of converting H⁺ into H⁻, the difference of their formation energies, has derivative −2 with respect to the Fermi level. -/
theorem conversion_cost_has_slope_minus_two (A B y : ℝ) :
    deriv (fun y ↦ B - y - (A + y)) y = -2 := by
  have hder : HasDerivAt (fun y ↦ B - y - (A + y)) _ y :=
    ((hasDerivAt_id' _).const_sub B).fun_sub ((hasDerivAt_id' _).const_add A)
  rw [hder.deriv]
  ring

/-- For m > 0, the states of charge qa and qa − m have equal formation energies at the Fermi level (A − B)/((qa − m) − qa). -/
theorem formation_energies_equal_at_transition_level (A B qa m : ℝ) (hm : 0 < m) (hne : qa - m - qa ≠ 0) :
    A + qa * (A - B) / (qa - m - qa) = B + (qa - m) * (A - B) / (qa - m - qa) := by
  field_simp
  ring

/-- For m > 0, the formation energy of the state of charge qa minus that of the state of charge qa − m equals m times the signed height of the Fermi level above their transition level. -/
theorem formation_energy_difference_proportional_to_offset_from_level (A B qa y m : ℝ) (hm : 0 < m) (hne : qa - m - qa ≠ 0) :
    A + qa * y - (B + (qa - m) * y) = m * (y - (A - B) / (qa - m - qa)) := by
  field_simp
  ring

/-- The host energy and the hydrogen chemical potential cancel from the transition level, which equals (Etp − Etm)/((qa − m) − qa) − Ev. -/
theorem transition_level_from_total_energies (qa Etp Etm Eho mu Ev m : ℝ) (hm : 0 < m) (hne : qa - m - qa ≠ 0) :
    (Etp - Eho - mu + qa * Ev - (Etm - Eho - mu + (qa - m) * Ev)) / (qa - m - qa) = (Etp - Etm) / (qa - m - qa) - Ev := by
  field_simp
  ring

/-- Half the difference of the H⁻ and H⁺ formation energies at a zero shifted by s, converted back to the valence-band scale, equals (B − A)/2 for every s. -/
theorem halved_difference_independent_of_energy_zero (A B s : ℝ) :
    (B - s - (A + s)) / 2 + s = (B - A) / 2 := by
  ring

/-- The mean of the (+/0) level Z0 − A and the (0/−) level B − Z0 equals the (+/−) level. -/
theorem plus_minus_level_is_midpoint_of_one_electron_levels (A B Z0 : ℝ) :
    (Z0 - A + (B - Z0)) / 2 = (A - B) / ((-1) - 1) := by
  ring

/-- The formation energy of H⁰ minus the height (A + B)/2 of the crossing of the H⁺ and H⁻ lines equals −U/2, where U = (B − Z0) − (Z0 − A) is the (0/−) level minus the (+/0) level. -/
theorem neutral_energy_minus_crossing_height_eq_neg_half_level_difference (A B Z0 : ℝ) :
    Z0 - (A + B) / 2 = (-(B - Z0 - (Z0 - A))) / 2 := by
  ring

end TheTransitionLevelOfInterstitialHydrogen
